# For orthonormal frames on a closed loop, the projector product and the Wilson loop share their nonzero spectrum

At each point $j$ of a discrete path through the Brillouin zone, let the columns of a complex $n\times m$ matrix $U_j$, called a frame, be the $m$ occupied states in an orthonormal basis of $n$ orbitals. Two ordered products are compared, one of the overlaps on the first $N$ links and one of the operators $P_j$ at their starting points:

$$L_N=\prod_{j=0}^{N-1}U_j^\dagger U_{j+1},\qquad Q_N=P_0P_1\cdots P_{N-1},\qquad P_j=U_jU_j^\dagger .$$

Factors stand with $j$ increasing to the right, and $L_0$ and $Q_0$ are identities. If the path closes, $U_N=U_0$, then $L_N$ is the Wilson loop $W$. The question is how the spectra of the small matrix $W$ and the large matrix $Q_N$ are related. For $N\ge1$ and orthonormal columns, the answer is

$$\chi_{Q_N}(X)=X^{n-m}\chi_W(X),$$

where $\chi$ denotes the characteristic polynomial.

For non-interacting bands, the phases of the eigenvalues of a Wilson loop across the Brillouin zone are used to locate Wannier centres. What closure means on such a path is discussed before the main theorem. Since each $P_j$ is unchanged by a unitary mixing of the occupied states, the identity ties the eigenvalues of $W$ to gauge-independent operators.

In Lean, `n` and `m` are finite index types, and the numbers $n$ and $m$ are their cardinalities.

```lean
import Mathlib

open Matrix
open Polynomial (X)

namespace WilsonLoopProjectors

noncomputable section

variable {n m : Type*} [Fintype n] [DecidableEq n] [Fintype m] [DecidableEq m]
```

The operator $P_j$ is defined for every frame, although it is a projector only under a condition such as orthonormality.

```lean
/-- The operator `U U†` built from a frame `U`, whose columns are the occupied states. -/
def bandProjector (U : Matrix n m ℂ) : Matrix n n ℂ := U * Uᴴ
```

The product $L_N$ is `wilsonLine U N`, for open and closed paths alike. The frames form an infinite sequence, of which only $U_0,\dots,U_N$ enter.

```lean
/-- The ordered product of the overlap matrices `U_j† U_(j+1)` over the first `N` links. -/
def wilsonLine (U : ℕ → Matrix n m ℂ) : ℕ → Matrix m m ℂ
  | 0 => 1
  | N + 1 => wilsonLine U N * ((U N)ᴴ * U (N + 1))
```

The product $Q_N$ is `projectorProduct U N`.

```lean
/-- The ordered product `P_0 P_1 ⋯ P_(N-1)` of the operators `P_j = U_j U_j†`. -/
def projectorProduct (U : ℕ → Matrix n m ℂ) : ℕ → Matrix n n ℂ
  | 0 => 1
  | N + 1 => projectorProduct U N * bandProjector (U N)
```

## Orthonormal columns give projectors

If $U^\dagger U=1$, then $(UU^\dagger)^\dagger=UU^\dagger$ and

$$(UU^\dagger)(UU^\dagger)=U(U^\dagger U)U^\dagger=UU^\dagger .$$

```lean
omit [DecidableEq n] in
/-- If the columns of `U` are orthonormal, `U U†` is an orthogonal projector:
it is Hermitian and idempotent. -/
theorem bandProjector_isProjector (U : Matrix n m ℂ) (hU : Uᴴ * U = 1) :
    (bandProjector U)ᴴ = bandProjector U ∧
      bandProjector U * bandProjector U = bandProjector U := by
  unfold bandProjector
  constructor
  · rw [Matrix.conjTranspose_mul, Matrix.conjTranspose_conjTranspose]
  · calc U * Uᴴ * (U * Uᴴ) = U * ((Uᴴ * U) * Uᴴ) := by simp only [Matrix.mul_assoc]
      _ = U * Uᴴ := by rw [hU, Matrix.one_mul]
```

## Regrouping the factors

Moving the brackets by one place turns the operators $P_j$ into overlaps, for orthonormal frames or not:

$$Q_{N+1}=U_0\,L_N\,U_N^\dagger .$$

For $N=0$ this reads $P_0=U_0U_0^\dagger$. If it holds for $k$, then

$$Q_{k+2}=U_0L_kU_k^\dagger\,U_{k+1}U_{k+1}^\dagger=U_0L_{k+1}U_{k+1}^\dagger .$$

The induction below has these two cases, with associativity doing the regrouping.

```lean
/-- The product of the `N + 1` operators `U_j U_j†` is the chain of `N` overlaps, with the first
frame on its left and the adjoint of the last frame on its right. -/
theorem projectorProduct_succ_eq (U : ℕ → Matrix n m ℂ) (N : ℕ) :
    projectorProduct U (N + 1) = U 0 * (wilsonLine U N * (U N)ᴴ) := by
  induction N with
  | zero => simp [projectorProduct, wilsonLine, bandProjector]
  | succ k ih =>
    change projectorProduct U (k + 1) * (U (k + 1) * (U (k + 1))ᴴ) =
      U 0 * (wilsonLine U k * ((U k)ᴴ * U (k + 1)) * (U (k + 1))ᴴ)
    rw [ih]
    simp only [Matrix.mul_assoc]
```

If the path closes after $N+1$ links, the last overlap is $U_N^\dagger U_0$, so $L_{N+1}=L_NU_N^\dagger U_0$.

```lean
omit [DecidableEq n] in
/-- On a closed loop the last overlap ends on the first frame. -/
theorem wilsonLine_closed (U : ℕ → Matrix n m ℂ) (N : ℕ) (hloop : U (N + 1) = U 0) :
    wilsonLine U (N + 1) = wilsonLine U N * (U N)ᴴ * U 0 := by
  change wilsonLine U N * ((U N)ᴴ * U (N + 1)) = _
  rw [hloop, Matrix.mul_assoc]
```

## Exchanging the two rectangular factors

Write $N=k+1$, $A=U_0$ and $B=L_kU_k^\dagger$. Then $Q_N=AB$ and $W=BA$. To compare their characteristic polynomials, evaluate one determinant in two ways, by eliminating either diagonal block:

$$\det\begin{pmatrix}X1_n&A\\B&1_m\end{pmatrix}=\det(X1_n-AB)=X^n\det(1_m-X^{-1}BA).$$

The last expression is $X^{n-m}\chi_{BA}$. Multiplying by $X^m$ gives $X^m\chi_{AB}=X^n\chi_{BA}$, which Mathlib supplies as `Matrix.charpoly_mul_comm'`. Orthonormality has not been used.

```lean
/-- For any closed loop of frames with at least one link, orthonormal or not, the two
characteristic polynomials agree up to powers of `X`. -/
theorem charpoly_balance (U : ℕ → Matrix n m ℂ) (N : ℕ) (hN : 1 ≤ N) (hloop : U N = U 0) :
    X ^ Fintype.card m * (projectorProduct U N).charpoly =
      X ^ Fintype.card n * (wilsonLine U N).charpoly := by
  obtain ⟨k, rfl⟩ := Nat.exists_eq_add_of_le' hN
  -- the two products are `A B` and `B A` with rectangular `A` and `B`
  rw [projectorProduct_succ_eq, wilsonLine_closed U k hloop]
  exact Matrix.charpoly_mul_comm' _ _
```

Orthonormality now gives $m\le n$, because

$$m=\operatorname{rank}(U_0^\dagger U_0)\le\operatorname{rank}U_0\le n .$$

Hence $X^n=X^mX^{n-m}$, and the nonzero polynomial $X^m$ can be cancelled.

In the theorem, `hU` is orthonormality for $j<N$ and `hloop` is closure as an equality of matrices. At $N=0$ both products would be identities, and the formula would fail for $m<n$.

Closure needs care on a path that crosses the whole zone. There the cell-periodic states at crystal momenta $q$ and $q+G$, with $G$ a reciprocal lattice vector, differ by the factor $e^{-iG\cdot r}$, where $r$ is the position, and possibly by a unitary mixing of the occupied states. The mixing can be removed by the choice of the last frame, but the factor in general remains. If $D$ is its matrix and $U_N=DU_0$, the same exchange of factors relates $L_N$ to $Q_ND$ instead of $Q_N$. The theorems here cover the case $DU_0=U_0$, as in a tight-binding model with every orbital on a lattice point.

```lean
/-- For a closed loop of orthonormal frames of `m` states in `n` dimensions, with at least
one link, the characteristic polynomial of the product of projectors is `X^(n-m)` times
that of the Wilson loop. -/
theorem charpoly_projectorProduct (U : ℕ → Matrix n m ℂ) (N : ℕ) (hN : 1 ≤ N)
    (hU : ∀ j < N, (U j)ᴴ * U j = 1) (hloop : U N = U 0) :
    (projectorProduct U N).charpoly =
      X ^ (Fintype.card n - Fintype.card m) * (wilsonLine U N).charpoly := by
  -- orthonormal columns cannot outnumber the dimension
  have hle : Fintype.card m ≤ Fintype.card n := by
    have h1 := Matrix.rank_mul_le_right (U 0)ᴴ (U 0)
    rw [hU 0 (by omega), Matrix.rank_one] at h1
    exact h1.trans (Matrix.rank_le_card_height (U 0))
  apply mul_left_cancel₀ (pow_ne_zero (Fintype.card m) (Polynomial.X_ne_zero (R := ℂ)))
  rw [← mul_assoc, ← pow_add, Nat.add_sub_of_le hle]
  exact charpoly_balance U N hN hloop
```

## Eigenvalues and eigenvectors

Root multiplicities add when nonzero polynomials are multiplied. The factor $X^{n-m}$ does not vanish at $z\ne0$ and has a root of order $n-m$ at zero. Nonzero eigenvalues therefore keep their algebraic multiplicity, and zero gains $n-m$.

```lean
/-- For a closed loop of orthonormal frames with at least one link, each nonzero number has
the same algebraic multiplicity as an eigenvalue of both products, and the multiplicity of
zero is larger by `n - m` for the product of projectors. -/
theorem eigenvalue_multiplicity (U : ℕ → Matrix n m ℂ) (N : ℕ) (hN : 1 ≤ N)
    (hU : ∀ j < N, (U j)ᴴ * U j = 1) (hloop : U N = U 0) :
    (∀ z : ℂ, z ≠ 0 → (projectorProduct U N).charpoly.rootMultiplicity z =
      (wilsonLine U N).charpoly.rootMultiplicity z) ∧
    (projectorProduct U N).charpoly.rootMultiplicity 0 =
      (Fintype.card n - Fintype.card m) + (wilsonLine U N).charpoly.rootMultiplicity 0 := by
  have hne := mul_ne_zero
    (pow_ne_zero (Fintype.card n - Fintype.card m) (Polynomial.X_ne_zero (R := ℂ)))
    (Matrix.charpoly_monic (wilsonLine U N)).ne_zero
  rw [charpoly_projectorProduct U N hN hU hloop]
  constructor
  · intro z hz
    rw [Polynomial.rootMultiplicity_mul hne, Polynomial.rootMultiplicity_eq_zero, zero_add]
    rw [Polynomial.IsRoot.def, Polynomial.eval_pow, Polynomial.eval_X]
    exact pow_ne_zero _ hz
  · have h0 := Polynomial.rootMultiplicity_X_sub_C_pow (0 : ℂ)
      (Fintype.card n - Fintype.card m)
    rw [Polynomial.C_0, sub_zero] at h0
    rw [Polynomial.rootMultiplicity_mul hne, h0]
```

Eigenvectors are carried over by the first frame. From $Q_N=U_0B$ and $W=BU_0$ follows $Q_NU_0=U_0W$, which is `hint` in the proof. If $Wv=zv$ with $v\ne0$, then

$$Q_N(U_0v)=U_0Wv=z\,U_0v .$$

The vector $U_0v$ is nonzero, since $U_0^\dagger U_0v=v$. The theorem assumes orthonormality of the first frame only, and $z=0$ is allowed.

```lean
/-- On a closed loop with at least one link and an orthonormal first frame `U_0`, every eigenvector
`v` of the Wilson loop gives an eigenvector `U_0 v` of the product of the operators `U_j U_j†`, with
the same eigenvalue. -/
theorem eigenvector_lift (U : ℕ → Matrix n m ℂ) (N : ℕ) (hN : 1 ≤ N)
    (hU : (U 0)ᴴ * U 0 = 1) (hloop : U N = U 0) (z : ℂ) (v : m → ℂ) (hv : v ≠ 0)
    (hz : wilsonLine U N *ᵥ v = z • v) :
    U 0 *ᵥ v ≠ 0 ∧ projectorProduct U N *ᵥ (U 0 *ᵥ v) = z • (U 0 *ᵥ v) := by
  obtain ⟨k, rfl⟩ := Nat.exists_eq_add_of_le' hN
  -- the first frame intertwines the two products
  have hint : projectorProduct U (k + 1) * U 0 = U 0 * wilsonLine U (k + 1) := by
    rw [projectorProduct_succ_eq, wilsonLine_closed U k hloop]
    simp only [Matrix.mul_assoc]
  constructor
  · intro h
    apply hv
    calc v = ((U 0)ᴴ * U 0) *ᵥ v := by rw [hU, Matrix.one_mulVec]
      _ = 0 := by rw [← Matrix.mulVec_mulVec, h, Matrix.mulVec_zero]
  · rw [Matrix.mulVec_mulVec, hint, ← Matrix.mulVec_mulVec, hz, Matrix.mulVec_smul]
```

## Three spin-1/2 states with a complex Wilson loop

Take $n=2$, $m=1$ and the normalised spinors $(1,0)$, $(3/5,4/5)$, $(3/5,4i/5)$, followed by a return to $(1,0)$.

```lean
/-- A loop of spin-1/2 states: `(1, 0)`, then `(3/5, 4/5)`, then `(3/5, 4i/5)`, and
`(1, 0)` from there on. -/
def spinorLoop : ℕ → Matrix (Fin 2) (Fin 1) ℂ
  | 1 => !![3 / 5; 4 / 5]
  | 2 => !![3 / 5; 4 / 5 * Complex.I]
  | _ => !![1; 0]
```

The overlap of $(a,b)$ with $(c,d)$ is $\bar a c+\bar b d$, as a $1\times1$ matrix.

```lean
/-- The overlap of two spinors, written in components. -/
theorem spinor_overlap (a b c d : ℂ) :
    (!![a; b] : Matrix (Fin 2) (Fin 1) ℂ)ᴴ * (!![c; d] : Matrix (Fin 2) (Fin 1) ℂ) =
      !![star a * c + star b * d] := by
  ext i j
  fin_cases i
  fin_cases j
  simp [Matrix.mul_apply, Fin.sum_univ_succ]
```

The three overlaps are $3/5$, $(9+16i)/25$ and $3/5$, so

$$W=\frac35\cdot\frac{9+16i}{25}\cdot\frac35=\frac{81+144i}{625}.$$

Its modulus is below one: a Wilson loop built from finitely many overlaps need not be unitary. The proof checks normalisation state by state, then computes `h01`, `h12` and `h23` and multiplies them.

```lean
/-- The spinor loop is normalised, closes after three links, and has the Wilson loop
`(81 + 144 i)/625`. -/
theorem spinorLoop_witness :
    (∀ j, (spinorLoop j)ᴴ * spinorLoop j = 1) ∧ spinorLoop 3 = spinorLoop 0 ∧
      wilsonLine spinorLoop 3 = !![(81 + 144 * Complex.I) / 625] := by
  have s3 : star (3 / 5 : ℂ) = 3 / 5 := by simp
  have s4 : star (4 / 5 : ℂ) = 4 / 5 := by simp
  have sI : star (4 / 5 * Complex.I) = -(4 / 5 * Complex.I) := by
    rw [star_mul', s4]
    simp
  have e : ∀ x y : ℂ, x = y → (!![x] : Matrix (Fin 1) (Fin 1) ℂ) = !![y] := by
    rintro x _ rfl
    rfl
  have e1 : (!![1] : Matrix (Fin 1) (Fin 1) ℂ) = 1 := by
    ext i j
    fin_cases i
    fin_cases j
    simp
  have emul : ∀ x y : ℂ, (!![x] : Matrix (Fin 1) (Fin 1) ℂ) * !![y] = !![x * y] := by
    intro x y
    ext i j
    fin_cases i
    fin_cases j
    simp [Matrix.mul_apply]
  have h0 : (!![1; 0] : Matrix (Fin 2) (Fin 1) ℂ)ᴴ *
      (!![1; 0] : Matrix (Fin 2) (Fin 1) ℂ) = 1 :=
    ((spinor_overlap 1 0 1 0).trans (e _ _ (by simp))).trans e1
  refine ⟨fun j => ?_, rfl, ?_⟩
  · match j with
    | 0 => exact h0
    | 1 =>
      exact ((spinor_overlap (3 / 5) (4 / 5) (3 / 5) (4 / 5)).trans
        (e _ _ (by rw [s3, s4]; norm_num))).trans e1
    | 2 =>
      exact ((spinor_overlap (3 / 5) (4 / 5 * Complex.I) (3 / 5) (4 / 5 * Complex.I)).trans
        (e _ _ (by rw [s3, sI]; linear_combination (-16 / 25) * Complex.I_sq))).trans e1
    | k + 3 => exact h0
  · -- the three overlaps around the loop
    have h01 : (spinorLoop 0)ᴴ * spinorLoop 1 = !![3 / 5] :=
      (spinor_overlap 1 0 (3 / 5) (4 / 5)).trans
        (e _ _ (by rw [star_one, star_zero]; ring))
    have h12 : (spinorLoop 1)ᴴ * spinorLoop 2 = !![9 / 25 + 16 / 25 * Complex.I] :=
      (spinor_overlap (3 / 5) (4 / 5) (3 / 5) (4 / 5 * Complex.I)).trans
        (e _ _ (by rw [s3, s4]; ring))
    have h23 : (spinorLoop 2)ᴴ * spinorLoop 3 = !![3 / 5] :=
      (spinor_overlap (3 / 5) (4 / 5 * Complex.I) 1 0).trans (e _ _ (by rw [s3]; ring))
    change 1 * ((spinorLoop 0)ᴴ * spinorLoop 1) * ((spinorLoop 1)ᴴ * spinorLoop 2) *
      ((spinorLoop 2)ᴴ * spinorLoop 3) = _
    rw [h01, h12, h23, one_mul, emul, emul]
    exact e _ _ (by ring)

end

end WilsonLoopProjectors
```

```lean
#print axioms WilsonLoopProjectors.bandProjector_isProjector
#print axioms WilsonLoopProjectors.charpoly_projectorProduct
#print axioms WilsonLoopProjectors.eigenvalue_multiplicity
#print axioms WilsonLoopProjectors.eigenvector_lift
```

```
'WilsonLoopProjectors.bandProjector_isProjector' depends on axioms: [propext, Classical.choice, Quot.sound]
'WilsonLoopProjectors.charpoly_projectorProduct' depends on axioms: [propext, Classical.choice, Quot.sound]
'WilsonLoopProjectors.eigenvalue_multiplicity' depends on axioms: [propext, Classical.choice, Quot.sound]
'WilsonLoopProjectors.eigenvector_lift' depends on axioms: [propext, Classical.choice, Quot.sound]
```
